import Mathlib

/-!
# Hot-carrier damage in a transistor: trapping rate and drain current loss

In a lightly doped drain transistor under constant stress, hot electrons become trapped above the drain extension. The barrier rises linearly with the trapped density N per area, and electron energies are exponentially distributed, so dN/dts = ks·exp(−N/Sx). Starting from zero, N = Sx·log(1 + ks·ts/Sx) at stress time ts. Here ks is the fresh device's generation rate and Sx the density that lowers this rate by a factor e.

The trapped charge removes a fraction xs, proportional to N, of the conduction electrons in the extension's damaged part. At constant mobility, that part's resistance grows by the factor 1/(1 − xs). Current is read at fixed voltages, with the transistor acting as series resistances, the others unchanged; rs is the damaged part's fresh resistance divided by the fresh total resistance.
-/

open Real

namespace HotCarrierDamageInATransistor

/-- For positive Sx, ks and ts, the reciprocal of the time derivative of the trapped density Sx·log(1 + ks·ts/Sx), taken to be nonzero, equals 1/ks + ts/Sx. -/
theorem reciprocal_trapping_rate_linear_in_time (Sx ks ts : ℝ) (hSx : 0 < Sx) (hks : 0 < ks) (hts : 0 < ts)
    (hne : deriv (fun ts ↦ Sx * log (1 + ks * ts / Sx)) ts ≠ 0) :
    1 / deriv (fun ts ↦ Sx * log (1 + ks * ts / Sx)) ts = 1 / ks + ts / Sx := by
  have hder : HasDerivAt (fun ts ↦ Sx * log (1 + ks * ts / Sx)) _ ts :=
    (((((hasDerivAt_id' _).const_mul ks).div_const Sx).const_add 1).log (by positivity)).const_mul Sx
  rw [hder.deriv]
  field_simp

/-- The fractional current loss, written as one minus the reciprocal of the ratio 1 + rs·(1/(1 − xs) − 1) of damaged to fresh total resistance, equals rs·xs/(1 − (1 − rs)·xs), for positive xs and rs and nonzero denominators. -/
theorem fractional_current_loss_from_removed_electron_fraction (xs rs : ℝ) (hxs : 0 < xs) (hrs : 0 < rs) (hne : 1 + rs * (1 / (1 - xs) - 1) ≠ 0)
    (hne1 : 1 - xs ≠ 0) (hne2 : 1 - (1 - rs) * xs ≠ 0) :
    1 - 1 / (1 + rs * (1 / (1 - xs) - 1)) = rs * xs / (1 - (1 - rs) * xs) := by
  grind

/-- For positive xs and rs and a nonzero denominator, xs times the derivative with respect to xs of the logarithm of the fractional current loss rs·xs/(1 − (1 − rs)·xs) equals 1/(1 − (1 − rs)·xs). -/
theorem log_slope_of_current_loss_in_removed_electron_fraction (xs rs : ℝ) (hxs : 0 < xs) (hrs : 0 < rs) (hne : 1 - (1 - rs) * xs ≠ 0) :
    xs * deriv (fun xs ↦ log (rs * xs / (1 - (1 - rs) * xs))) xs = 1 / (1 - (1 - rs) * xs) := by
  have hder : HasDerivAt (fun xs ↦ log (rs * xs / (1 - (1 - rs) * xs))) _ xs :=
    (((hasDerivAt_id' _).const_mul rs).fun_div (((hasDerivAt_id' _).const_mul (1 - rs)).const_sub 1) hne).log (by positivity)
  rw [hder.deriv]
  field_simp
  ring

end HotCarrierDamageInATransistor
